import Mathlib

/-!
# Large-bias currents of a degenerate quantum dot: first-order coefficients in rate ratio and degeneracy

A quantum dot is either empty or holds one electron in a level of d degenerate states. Electrons tunnel sequentially, and each state exchanges them with the left and right reservoirs at rates Γ_L and Γ_R, which depend neither on energy nor on the sign of the bias. At large bias the current magnitudes are I₊ (filled from the left) and I₋ (filled from the right), with I₊/(eΓ_R) = da/(da + 1) and I₋/(eΓ_R) = da/(a + d). Here e is the elementary charge and a = Γ_L/Γ_R. The current ratio is I₊/I₋ = (a + d)/(da + 1). The degeneracy d is treated as a real number. The symbol s has two meanings: in the derivatives at fixed d it is the inverse rate ratio 1/a = Γ_R/Γ_L, and in the theorems at fixed a it is the inverse degeneracy 1/d.
-/

open Real

namespace LargeBiasCurrentsOfADegenerate

/-- At fixed d, the derivative of I₊/(eΓ_R) with respect to s = Γ_R/Γ_L at s = 0 is −1/d. -/
theorem deriv_left_filled_current_at_zero_inverse_rate_ratio (d : ℝ) (hd : 0 < d) (hne : d + 0 ≠ 0) :
    deriv (fun s ↦ d / (d + s)) 0 = (-1) / d := by
  have hder : HasDerivAt (fun s ↦ d / (d + s)) _ 0 :=
    (hasDerivAt_const _ d).fun_div ((hasDerivAt_id' _).const_add d) (by positivity)
  rw [hder.deriv]
  field_simp
  ring

/-- At fixed d, the derivative of I₋/(eΓ_R) with respect to s = Γ_R/Γ_L at s = 0 is −d². -/
theorem deriv_right_filled_current_at_zero_inverse_rate_ratio (d : ℝ) (hd : 0 < d) (hne : 1 + d * 0 ≠ 0) :
    deriv (fun s ↦ d / (1 + d * s)) 0 = -d ^ 2 := by
  have hder : HasDerivAt (fun s ↦ d / (1 + d * s)) _ 0 :=
    (hasDerivAt_const _ d).fun_div (((hasDerivAt_id' _).const_mul d).const_add 1) (by positivity)
  rw [hder.deriv]
  ring

/-- At fixed d, the derivative of the current ratio I₊/I₋ with respect to s = Γ_R/Γ_L at s = 0 is (d² − 1)/d². -/
theorem deriv_current_ratio_at_zero_inverse_rate_ratio (d : ℝ) (hd : 0 < d) (hne : d + 0 ≠ 0) :
    deriv (fun s ↦ (1 + d * s) / (d + s)) 0 = (d ^ 2 - 1) / d ^ 2 := by
  have hder : HasDerivAt (fun s ↦ (1 + d * s) / (d + s)) _ 0 :=
    (((hasDerivAt_id' _).const_mul d).const_add 1).fun_div ((hasDerivAt_id' _).const_add d) (by positivity)
  rw [hder.deriv]
  ring

/-- At fixed d, the derivative of the current ratio I₊/I₋ with respect to a = Γ_L/Γ_R at a = 0 is −(d² − 1). -/
theorem deriv_current_ratio_at_zero_rate_ratio (d : ℝ) (hd : 0 < d) (hne : d * 0 + 1 ≠ 0) :
    deriv (fun a ↦ (a + d) / (d * a + 1)) 0 = -(d ^ 2 - 1) := by
  have hder : HasDerivAt (fun a ↦ (a + d) / (d * a + 1)) _ 0 :=
    ((hasDerivAt_id' _).add_const d).fun_div (((hasDerivAt_id' _).const_mul d).add_const 1) (by positivity)
  rw [hder.deriv]
  ring

/-- At fixed rate ratio a, the derivative of the current ratio I₊/I₋ with respect to the degeneracy d at d = 1 is −(a − 1)/(a + 1). -/
theorem deriv_current_ratio_in_degeneracy_at_one (a : ℝ) (ha : 0 < a) :
    deriv (fun d ↦ (a + d) / (d * a + 1)) 1 = (-(a - 1)) / (a + 1) := by
  have hder : HasDerivAt (fun d ↦ (a + d) / (d * a + 1)) _ 1 :=
    ((hasDerivAt_id' _).const_add a).fun_div (((hasDerivAt_id' _).mul_const a).add_const 1) (by positivity)
  rw [hder.deriv]
  field_simp
  ring

/-- Written with the inverse degeneracy s = 1/d, the current ratio I₊/I₋ equals (1 + as)/(a + s). -/
theorem current_ratio_in_terms_of_inverse_degeneracy (a s : ℝ) (ha : 0 < a) (hs : 0 < s) :
    (a + 1 / s) / (a / s + 1) = (1 + a * s) / (a + s) := by
  field_simp
  ring

/-- At fixed rate ratio a, the derivative of a·I₊/I₋ with respect to the inverse degeneracy s = 1/d at s = 0 is a − 1/a. -/
theorem deriv_scaled_current_ratio_at_zero_inverse_degeneracy (a : ℝ) (ha : 0 < a) (hne : a + 0 ≠ 0) :
    deriv (fun s ↦ a * (1 + a * s) / (a + s)) 0 = a - 1 / a := by
  have hder : HasDerivAt (fun s ↦ a * (1 + a * s) / (a + s)) _ 0 :=
    ((((hasDerivAt_id' _).const_mul a).const_add 1).const_mul a).fun_div ((hasDerivAt_id' _).const_add a) (by positivity)
  rw [hder.deriv]
  field_simp
  ring

end LargeBiasCurrentsOfADegenerate
